import Mathlib

/-!
# Nuclear recoil in the density response and polarisability of a hydrogen-like ion

A nonrelativistic, spinless electron (mass mel, charge −e) is bound to a point nucleus (charge Ze, mass M = mel/lam); lam = 0 means a clamped nucleus. The ground state responds linearly to a potential of frequency ω. Wq is ħω, and Ej is an excitation energy of the clamped ion. Pc is one component of the total momentum, and pu that of the momentum conjugate to the electron's position relative to the centre of mass. q is the transferred momentum (ħ times wave number), and Tq = q²/(2·mel).

Taken as given: releasing the nucleus moves each density-response pole from Ej to (Ej+lam·Tq)/(1+lam). The polarisability then has a recoil pole of weight (Z−1)²e²/(M+mel) and internal poles at Ej/(1+lam), whose clamped weights, totalling e²/mel, are multiplied by (1+Z·lam)²/(1+lam).
-/

open Real

namespace NuclearRecoilInTheDensityResponse

/-- Away from the pole, the resonant fraction 1/(Wq − Ej) minus the antiresonant fraction 1/(Wq + Ej) equals 2·Ej/(Wq² − Ej²). -/
theorem resonant_and_antiresonant_fractions_combine (Ej Wq : ℝ) (hEj : 0 < Ej) (hWq : 0 < Wq) (hne : Wq - Ej ≠ 0)
    (hne1 : Wq ^ 2 - Ej ^ 2 ≠ 0) :
    1 / (Wq - Ej) - 1 / (Wq + Ej) = 2 * Ej / (Wq ^ 2 - Ej ^ 2) := by
  field_simp
  ring

/-- For one momentum component, the kinetic energies of the electron, with momentum (lam·Pc + pu)/(1 + lam), and of the nucleus, with momentum (Pc − pu)/(1 + lam), add up to (lam·Pc² + pu²)/(2·mel·(1 + lam)), with no cross term. This is stated for positive Pc and pu. -/
theorem kinetic_energy_separates_without_cross_term (lam Pc pu mel : ℝ) (hlam : 0 < lam) (hPc : 0 < Pc) (hpu : 0 < pu) (hmel : 0 < mel) :
    ((lam * Pc + pu) / (1 + lam)) ^ 2 / (2 * mel) + ((Pc - pu) / (1 + lam)) ^ 2 / (2 * mel / lam) = (lam * Pc ^ 2 / (2 * mel) + pu ^ 2 / (2 * mel)) / (1 + lam) := by
  field_simp
  ring

/-- The derivative of the pole energy (Ej + lam·Tq)/(1 + lam) with respect to the mass ratio lam, at lam = 0, is Tq − Ej. -/
theorem first_order_shift_of_density_response_pole (Ej Tq : ℝ) (hEj : 0 < Ej) (hTq : 0 < Tq) :
    deriv (fun lam ↦ (Ej + lam * Tq) / (1 + lam)) 0 = Tq - Ej := by
  have hder : HasDerivAt (fun lam ↦ (Ej + lam * Tq) / (1 + lam)) _ 0 :=
    (((hasDerivAt_id' _).mul_const Tq).const_add Ej).fun_div ((hasDerivAt_id' _).const_add 1) (by positivity)
  rw [hder.deriv]
  ring

/-- With the pole at Δ = (Ej + lam·Tq)/(1 + lam) and away from resonance, the factor 2Δ/(Wq² − Δ²) of the density response has the derivative 2(Tq − Ej)(Wq² + Ej²)/(Wq² − Ej²)² with respect to lam at lam = 0. -/
theorem first_order_change_of_density_response_term (Ej Tq Wq : ℝ) (hEj : 0 < Ej) (hTq : 0 < Tq) (hWq : 0 < Wq)
    (hne : Wq ^ 2 - ((Ej + 0 * Tq) / (1 + 0)) ^ 2 ≠ 0) (hne1 : (Wq ^ 2 - Ej ^ 2) ^ 2 ≠ 0) :
    deriv (fun lam ↦ 2 * ((Ej + lam * Tq) / (1 + lam)) / (Wq ^ 2 - ((Ej + lam * Tq) / (1 + lam)) ^ 2)) 0 = 2 * (Tq - Ej) * (Wq ^ 2 + Ej ^ 2) / (Wq ^ 2 - Ej ^ 2) ^ 2 := by
  have hder : HasDerivAt (fun lam ↦ 2 * ((Ej + lam * Tq) / (1 + lam)) / (Wq ^ 2 - ((Ej + lam * Tq) / (1 + lam)) ^ 2)) _ 0 :=
    (((((hasDerivAt_id' _).mul_const Tq).const_add Ej).fun_div ((hasDerivAt_id' _).const_add 1) (by positivity)).const_mul 2).fun_div ((((((hasDerivAt_id' _).mul_const Tq).const_add Ej).fun_div ((hasDerivAt_id' _).const_add 1) (by positivity)).fun_pow 2).const_sub (Wq ^ 2)) (by positivity)
  rw [hder.deriv]
  ring

/-- The energy lam·Tq/(1 + lam) of the elastic pole equals the recoil energy q²/(2(M + mel)) of the whole ion. -/
theorem elastic_pole_equals_recoil_energy_of_ion (lam q mel : ℝ) (hlam : 0 < lam) (hq : 0 < q) (hmel : 0 < mel) :
    lam * (q ^ 2 / (2 * mel)) / (1 + lam) = q ^ 2 / (2 * (mel / lam + mel)) := by
  field_simp

/-- In units of e², the recoil weight (Z − 1)²/(M + mel) and the total internal weight (1 + Z·lam)²/(mel·(1 + lam)) add up to 1/mel + Z²/M, the value for a free electron and a free nucleus. -/
theorem pole_weights_sum_to_free_particle_value (lam Z mel : ℝ) (hlam : 0 < lam) (hZ : 0 < Z) (hmel : 0 < mel) :
    (Z - 1) ^ 2 / (mel / lam + mel) + (1 + Z * lam) ^ 2 / (mel * (1 + lam)) = 1 / mel + Z ^ 2 / (mel / lam) := by
  field_simp
  ring

/-- Away from its pole, an internal term of the polarisability equals (1 + Z·lam)²(1 + lam) times the corresponding clamped term evaluated at the driving energy (1 + lam)·Wq. -/
theorem internal_term_is_rescaled_clamped_term (lam Z Ej Wq : ℝ) (hlam : 0 < lam) (hZ : 0 < Z) (hEj : 0 < Ej) (hWq : 0 < Wq)
    (hne : Ej ^ 2 / (1 + lam) ^ 2 - Wq ^ 2 ≠ 0) (hne1 : Ej ^ 2 - ((1 + lam) * Wq) ^ 2 ≠ 0) :
    (1 + Z * lam) ^ 2 / (1 + lam) / (Ej ^ 2 / (1 + lam) ^ 2 - Wq ^ 2) = (1 + Z * lam) ^ 2 * (1 + lam) / (Ej ^ 2 - ((1 + lam) * Wq) ^ 2) := by
  field_simp

/-- The factor (1 + Z·lam)²/(1 + lam) that multiplies the weight of each internal pole has the derivative 2Z − 1 with respect to lam at lam = 0. -/
theorem first_order_change_of_internal_pole_weight (Z : ℝ) (hZ : 0 < Z) :
    deriv (fun lam ↦ (1 + Z * lam) ^ 2 / (1 + lam)) 0 = 2 * Z - 1 := by
  have hder : HasDerivAt (fun lam ↦ (1 + Z * lam) ^ 2 / (1 + lam)) _ 0 :=
    ((((hasDerivAt_id' _).const_mul Z).const_add 1).fun_pow 2).fun_div ((hasDerivAt_id' _).const_add 1) (by positivity)
  rw [hder.deriv]
  ring

/-- The factor (1 + Z·lam)²(1 + lam) that multiplies the static value of the internal polarisability has the derivative 2Z + 1 with respect to lam at lam = 0. -/
theorem first_order_change_of_static_internal_polarisability (Z : ℝ) (hZ : 0 < Z) :
    deriv (fun lam ↦ (1 + Z * lam) ^ 2 * (1 + lam)) 0 = 2 * Z + 1 := by
  have hder : HasDerivAt (fun lam ↦ (1 + Z * lam) ^ 2 * (1 + lam)) _ 0 :=
    ((((hasDerivAt_id' _).const_mul Z).const_add 1).fun_pow 2).fun_mul ((hasDerivAt_id' _).const_add 1)
  rw [hder.deriv]
  ring

/-- The static internal factor (1 + Z·lam)²(1 + lam) minus the factor (1 + lam)³, which comes from substituting the reduced mass in the clamped polarisability, has the derivative 2(Z − 1) with respect to lam at lam = 0. -/
theorem first_order_static_excess_over_reduced_mass_factor (Z : ℝ) (hZ : 0 < Z) :
    deriv (fun lam ↦ (1 + Z * lam) ^ 2 * (1 + lam) - (1 + lam) ^ 3) 0 = 2 * (Z - 1) := by
  have hder : HasDerivAt (fun lam ↦ (1 + Z * lam) ^ 2 * (1 + lam) - (1 + lam) ^ 3) _ 0 :=
    (((((hasDerivAt_id' _).const_mul Z).const_add 1).fun_pow 2).fun_mul ((hasDerivAt_id' _).const_add 1)).fun_sub (((hasDerivAt_id' _).const_add 1).fun_pow 3)
  rw [hder.deriv]
  ring

end NuclearRecoilInTheDensityResponse
